import Mathlib

/-!
# Loss of active arsenic to clusters in a growing silicon film

A silicon film grows at constant temperature, its flat surface advancing at the constant rate gs. Each new layer is buried with the active arsenic concentration c0. Active arsenic, of concentration C, then converts irreversibly into clusters according to dC/dt = −ks·Cᵐ, where ks is the rate constant and m the reaction order. No arsenic moves between depths, and the reaction stops when growth stops, so material at depth ds below the final surface has reacted for the time ds/gs.

For third-order loss (m = 3), Cone = 1/√(1/c0² + 2·ks·ts) is the active concentration at one site at the time ts after its burial. For first-order loss (m = 1, with ks an inverse time), taken for comparison, Cfirst = c0·exp(−ks·ds/gs) is the active concentration at depth ds. The quantities c0, ks, gs, ts and ds are all positive.
-/

open Real

namespace LossOfActiveArsenicToClusters

/-- The active concentration Cone = 1/√(1/c0² + 2·ks·ts) obeys the third-order rate law: its derivative with respect to the time ts since burial is −ks·Cone³. -/
theorem concentration_satisfies_third_order_rate_law (c0 ks ts Cone : ℝ) (hc0 : 0 < c0) (hks : 0 < ks) (hts : 0 < ts)
    (eCone : Cone = 1 / √(1 / c0 ^ 2 + 2 * ks * ts)) :
    deriv (fun ts ↦ 1 / √(1 / c0 ^ 2 + 2 * ks * ts)) ts = (-ks) * Cone ^ 3 := by
  subst eCone
  have hder : HasDerivAt (fun ts ↦ 1 / √(1 / c0 ^ 2 + 2 * ks * ts)) _ ts :=
    (hasDerivAt_const _ 1).fun_div ((((hasDerivAt_id' _).const_mul (2 * ks)).const_add (1 / c0 ^ 2)).sqrt (by positivity)) (by positivity)
  rw [hder.deriv]
  ring

/-- The profile Cfirst = c0·exp(−ks·ds/gs) obeys the first-order rate law written in terms of depth: the growth rate gs times its derivative with respect to ds equals −ks·Cfirst. -/
theorem exponential_profile_satisfies_first_order_rate_law (c0 ks gs ds Cfirst : ℝ) (hc0 : 0 < c0) (hks : 0 < ks) (hgs : 0 < gs) (hds : 0 < ds)
    (eCfirst : Cfirst = c0 * exp ((-ks) * ds / gs)) :
    gs * deriv (fun ds ↦ c0 * exp ((-ks) * ds / gs)) ds = (-ks) * Cfirst := by
  subst eCfirst
  have hder : HasDerivAt (fun ds ↦ c0 * exp ((-ks) * ds / gs)) _ ds :=
    (((hasDerivAt_id' _).const_mul (-ks)).div_const gs).exp.const_mul c0
  rw [hder.deriv]
  field_simp

/-- For the first-order profile, the relative sensitivity to the initial concentration, (c0/Cfirst)·∂Cfirst/∂c0 at fixed ks, gs and ds, equals 1 at every positive depth. -/
theorem first_order_sensitivity_to_initial_concentration_eq_one (c0 ks gs ds Cfirst : ℝ) (hc0 : 0 < c0) (hks : 0 < ks) (hgs : 0 < gs) (hds : 0 < ds)
    (eCfirst : Cfirst = c0 * exp ((-ks) * ds / gs)) :
    c0 * deriv (fun c0 ↦ c0 * exp ((-ks) * ds / gs)) c0 / Cfirst = 1 := by
  subst eCfirst
  have hder : HasDerivAt (fun c0 ↦ c0 * exp ((-ks) * ds / gs)) _ c0 :=
    (hasDerivAt_id' _).mul_const (exp ((-ks) * ds / gs))
  rw [hder.deriv]
  field_simp

end LossOfActiveArsenicToClusters
